import Mathlib

/-!
# Effective radius of an absorbing disc under anisotropic surface diffusion

Adsorbates diffuse on a flat surface with constant coefficients Dx ≥ Dy > 0 along perpendicular axes x and y, and are captured by an absorbing disc of radius Rr. With sg = (Dx/Dy)^(1/4), the area-preserving rescaling X = x/sg, Y = sg·y makes diffusion isotropic and turns the rim of the disc into an ellipse with semi-axes Rr/sg along X and Rr·sg along Y. The Joukowski map X + iY = w − mss/w, with constant mss, sends a circle |w| = ρ, where ρ² > mss, to an ellipse with semi-axes ρ − mss/ρ along X and ρ + mss/ρ along Y. Res is the effective radius of the disc, the radius of the circle in the w plane that is to map onto the rim. The theorems are algebraic identities assuming sg > 0, Rr > 0, Res = Rr·(sg + 1/sg)/2 and mss = Rr²·(sg² − 1/sg²)/4.
-/

open Real

namespace EffectiveRadiusOfAnAbsorbingDisc

/-- For the circle of effective radius Res, the semi-axis Res − mss/Res of its Joukowski image along X equals Rr/sg, the semi-axis of the rescaled rim along the fast direction. -/
theorem joukowski_semi_axis_matches_rim_along_fast_direction (sg Rr Res mss : ℝ) (hsg : 0 < sg) (hRr : 0 < Rr) (eRes : Res = Rr * (sg + 1 / sg) / 2)
    (emss : mss = Rr ^ 2 * (sg ^ 2 - 1 / sg ^ 2) / 4) :
    Res - mss / Res = Rr / sg := by
  subst emss eRes
  field_simp
  ring

/-- For the circle of effective radius Res, the semi-axis Res + mss/Res of its Joukowski image along Y equals Rr·sg, the semi-axis of the rescaled rim along the slow direction. -/
theorem joukowski_semi_axis_matches_rim_along_slow_direction (sg Rr Res mss : ℝ) (hsg : 0 < sg) (hRr : 0 < Rr) (eRes : Res = Rr * (sg + 1 / sg) / 2)
    (emss : mss = Rr ^ 2 * (sg ^ 2 - 1 / sg ^ 2) / 4) :
    Res + mss / Res = Rr * sg := by
  subst emss eRes
  field_simp
  ring

/-- The square of the effective radius minus the Joukowski constant mss equals the effective radius times Rr/sg, the semi-axis of the rescaled rim along X. -/
theorem effective_radius_squared_minus_joukowski_constant (sg Rr Res mss : ℝ) (hsg : 0 < sg) (hRr : 0 < Rr) (eRes : Res = Rr * (sg + 1 / sg) / 2)
    (emss : mss = Rr ^ 2 * (sg ^ 2 - 1 / sg ^ 2) / 4) :
    Res ^ 2 - mss = Res * Rr / sg := by
  subst emss eRes
  ring

end EffectiveRadiusOfAnAbsorbingDisc
